import Mathlib

/-!
# Capillary force of a small meniscus between a sphere and a flat

A liquid meniscus surrounds the point where a rigid sphere of radius R touches a rigid flat. It is axisymmetric, has constant surface tension γ and is in equilibrium with its vapor; gravity is left out. The suction Δp is the gas pressure minus the liquid pressure, and K = Δp/γ. The liquid surface has radius rb from the axis where its tangent makes the angle b with the vertical, with b positive where the radius grows with height. The meniscus pulls the sphere toward the flat with the force F, and f = F/(2πγ) is a length. The contact angles are u on the sphere and w on the flat. The filling angle psi is the angle at the sphere's center between the downward axis and the contact line.
-/

open Real

namespace CapillaryForceOfASmallMeniscus

/-- Let the surface radius r be given as a function of the tangent angle b by the positive root of r cos b + K r²/2 = f. Its derivative with respect to b is then sin b / (K + cos b / r). -/
theorem deriv_profile_radius_wrt_tangent_angle (K f b rb : ℝ) (hK : 0 < K) (hf : 0 < f) (hne : K + cos b / rb ≠ 0) (hne1 : rb ≠ 0)
    (erb : rb = ((-cos b) + √((cos b) ^ 2 + 2 * K * f)) / K) :
    deriv (fun b ↦ ((-cos b) + √((cos b) ^ 2 + 2 * K * f)) / K) b = sin b / (K + cos b / rb) := by
  subst erb
  have hder : HasDerivAt (fun b ↦ ((-cos b) + √((cos b) ^ 2 + 2 * K * f)) / K) _ b :=
    ((hasDerivAt_id' _).cos.fun_neg.fun_add ((((hasDerivAt_id' _).cos.fun_pow 2).add_const (2 * K * f)).sqrt (by positivity))).div_const K
  rw [hder.deriv]
  grind

/-- Take F/(πRγ) without the term that contains the surface's curvature around the axis, integrated over the meniscus height. At fixed contact angles, the derivative of this expression with respect to the filling angle is zero at psi = 0. -/
theorem force_without_azimuthal_curvature_term_stationary_at_zero_filling (u w : ℝ) (hu : 0 < u) (hw : 0 < w) :
    deriv (fun psi ↦ cos u + cos (u + psi) + sin psi * sin (u + psi) + (1 + cos psi) * cos w) 0 = 0 := by
  have hder : HasDerivAt (fun psi ↦ cos u + cos (u + psi) + sin psi * sin (u + psi) + (1 + cos psi) * cos w) _ 0 :=
    ((((hasDerivAt_id' _).const_add u).cos.const_add (cos u)).fun_add ((hasDerivAt_id' _).sin.fun_mul ((hasDerivAt_id' _).const_add u).sin)).fun_add (((hasDerivAt_id' _).cos.const_add 1).mul_const (cos w))
  rw [hder.deriv]
  norm_num

end CapillaryForceOfASmallMeniscus
